import Mathlib

/-!
# Empty-core potential in a periodic cell: screened integral, constant energy and pressure

In Hartree atomic units, an ion of valence Z acts on an electron through the empty-core potential, zero inside the core radius b and −Z/r outside, where r is the distance from the ion. A neutral periodic cell of volume w holds fixed ions and y electrons. The mean electron density is n = y/w = 3/(4πs³), where s is the density parameter.

All interactions are screened by exp(−mr), with screening constant m. The ion's form factor at wave number q is then proportional to the integral of exp(−mr) sin(qr) over r from b to infinity. As m → 0, the zero-wave-vector terms of the electron–electron, ion–ion and electron–ion interactions add up to a constant energy 2πnb² per electron. The theorems take this expression as given. All variables are positive.
-/

open Real

namespace EmptyCorePotentialInAPeriodic

/-- The derivative of −exp(−mr)(q cos(qr) + m sin(qr))/(q² + m²) with respect to r is exp(−mr) sin(qr), the radial integrand of the screened form factor. -/
theorem screened_form_factor_integrand_antiderivative (r q m : ℝ) (hr : 0 < r) (hq : 0 < q) (hm : 0 < m) :
    deriv (fun r ↦ (-exp ((-m) * r)) * (q * cos (q * r) + m * sin (q * r)) / (q ^ 2 + m ^ 2)) r = exp ((-m) * r) * sin (q * r) := by
  have hder : HasDerivAt (fun r ↦ (-exp ((-m) * r)) * (q * cos (q * r) + m * sin (q * r)) / (q ^ 2 + m ^ 2)) _ r :=
    (((hasDerivAt_id' _).const_mul (-m)).exp.fun_neg.fun_mul ((((hasDerivAt_id' _).const_mul q).cos.const_mul q).fun_add (((hasDerivAt_id' _).const_mul q).sin.const_mul m))).div_const (q ^ 2 + m ^ 2)
  rw [hder.deriv]
  field_simp
  ring

/-- At the density n = 3/(4πs³), the constant energy per electron 2πnb² equals 3b²/(2s³). -/
theorem core_energy_in_terms_of_density_parameter (b s : ℝ) (hb : 0 < b) (hs : 0 < s) :
    2 * π * (3 / (4 * π * s ^ 3)) * b ^ 2 = 3 * b ^ 2 / (2 * s ^ 3) := by
  field_simp
  ring

/-- The pressure contributed by the cell's constant energy y·2π(y/w)b², that is, minus its derivative with respect to the volume w at fixed electron number y and core radius b, equals 2π(y/w)²b². -/
theorem pressure_of_constant_core_energy (b w y : ℝ) (hb : 0 < b) (hw : 0 < w) (hy : 0 < y) :
    -deriv (fun w ↦ y * 2 * π * (y / w) * b ^ 2) w = 2 * π * (y / w) ^ 2 * b ^ 2 := by
  have hder : HasDerivAt (fun w ↦ y * 2 * π * (y / w) * b ^ 2) _ w :=
    (((hasDerivAt_const _ y).fun_div (hasDerivAt_id' _) (by positivity)).const_mul (y * 2 * π)).mul_const (b ^ 2)
  rw [hder.deriv]
  ring

end EmptyCorePotentialInAPeriodic
